import Mathlib

/-!
# Oxynitride growth in NO with site blocking

An oxide film on silicon is annealed in NO at constant temperature and gas composition. NO crosses the film by steady diffusion without loss and reacts at unblocked sites of the interface with silicon. Each consumed molecule adds a constant mean volume to the film and permanently blocks a constant mean number of sites.

For the fluxes, ks is the reaction rate constant (a velocity), f the unblocked fraction of sites, X the total film thickness, D the diffusivity of NO in the film, and C0 and Ci the NO concentrations just inside the outer surface and at the interface.

For growth with fast transport through the film, t is the annealing time, k the growth rate with all sites free, xs the added thickness at which all sites are blocked, and sol the added thickness at time t.
-/

open Real

namespace OxynitrideGrowthInNoWithSite

/-- With the interface concentration Ci = C0/(1 + ks·f·X/D), the NO flux consumed by the reaction equals the diffusion flux through the film. -/
theorem reaction_flux_eq_diffusion_flux (ks f X D C0 Ci : ℝ) (hks : 0 < ks) (hf : 0 < f) (hX : 0 < X) (hD : 0 < D) (hC0 : 0 < C0)
    (eCi : Ci = C0 / (1 + ks * f * X / D)) :
    ks * f * Ci = D * (C0 - Ci) / X := by
  subst eCi
  field_simp
  ring

/-- The added thickness xs·(1 − exp(−k·t/xs)) has a time derivative equal to k times the unblocked fraction of sites, 1 − sol/xs. -/
theorem added_thickness_satisfies_blocking_rate_law (t k xs sol : ℝ) (ht : 0 < t) (hk : 0 < k) (hxs : 0 < xs)
    (esol : sol = xs * (1 - exp ((-k) * t / xs))) :
    deriv (fun t ↦ xs * (1 - exp ((-k) * t / xs))) t = k * (1 - sol / xs) := by
  subst esol
  have hder : HasDerivAt (fun t ↦ xs * (1 - exp ((-k) * t / xs))) _ t :=
    ((((hasDerivAt_id' _).const_mul (-k)).div_const xs).exp.const_sub 1).const_mul xs
  rw [hder.deriv]
  field_simp
  ring

/-- The added thickness given by the exponential growth law is zero at time zero. -/
theorem added_thickness_zero_at_start (k xs : ℝ) (hk : 0 < k) (hxs : 0 < xs) :
    xs * (1 - exp ((-k) * 0 / xs)) = 0 := by
  norm_num

end OxynitrideGrowthInNoWithSite
